import Mathlib

/-!
# Stability of a double cantilever crack in a compliant machine

A double cantilever specimen of width b, with crack length a, has linear elastic arms and compliance C = k·a³. It is loaded in series with a machine of constant compliance Cm. The drive displacement Dt gives the force P = Dt/(C+Cm). The energy release rate G is the elastic energy lost per new crack area at fixed Dt. A state is critical when G equals the constant toughness Gc; the force is then g/a, with g = √(2·b·Gc/(3k)).

The threshold length a* satisfies 2C = Cm; x = a/a*, and y is the initial crack length divided by a*. The critical drive displacement, in units of its value at a*, is f(x) = (x³+2)/(3x). At drive displacement δ in these units, the total energy (elastic plus fracture) divided by Gc·b·a* is ψ(x) = 3δ²/(x³+2) + x.
-/

open Real

namespace StabilityOfADoubleCantileverCrack

/-- At fixed drive displacement, the loss of the elastic energy Dt²/(2(C+Cm)) per unit of new crack area is G = 3k·a²·P²/(2b), where P = Dt/(C+Cm). -/
theorem energy_release_rate_in_terms_of_force (a k Cm Dt b : ℝ) (ha : 0 < a) (hk : 0 < k) (hCm : 0 < Cm) (hDt : 0 < Dt) (hb : 0 < b) :
    (-deriv (fun a ↦ Dt ^ 2 / (2 * (k * a ^ 3 + Cm))) a) / b = (Dt / (k * a ^ 3 + Cm)) ^ 2 * 3 * k * a ^ 2 / (2 * b) := by
  have hder : HasDerivAt (fun a ↦ Dt ^ 2 / (2 * (k * a ^ 3 + Cm))) _ a :=
    (hasDerivAt_const _ (Dt ^ 2)).fun_div (((((hasDerivAt_id' _).fun_pow 3).const_mul k).add_const Cm).const_mul 2) (by positivity)
  rw [hder.deriv]
  field_simp
  ring

/-- At fixed drive displacement, the derivative of the machine's elastic energy Cm·P²/2 with respect to crack length is −b·G·2Cm/(C+Cm), where b·G = 3k·a²·P²/2. -/
theorem machine_energy_change_with_crack_length (a k Cm Dt : ℝ) (ha : 0 < a) (hk : 0 < k) (hCm : 0 < Cm) (hDt : 0 < Dt) :
    deriv (fun a ↦ Cm * Dt ^ 2 / (2 * (k * a ^ 3 + Cm) ^ 2)) a = (-(3 * k * a ^ 2 * Dt ^ 2 / (2 * (k * a ^ 3 + Cm) ^ 2))) * 2 * Cm / (k * a ^ 3 + Cm) := by
  have hder : HasDerivAt (fun a ↦ Cm * Dt ^ 2 / (2 * (k * a ^ 3 + Cm) ^ 2)) _ a :=
    (hasDerivAt_const _ (Cm * Dt ^ 2)).fun_div ((((((hasDerivAt_id' _).fun_pow 3).const_mul k).add_const Cm).fun_pow 2).const_mul 2) (by positivity)
  rw [hder.deriv]
  field_simp
  ring

/-- At fixed drive displacement, the derivative of the specimen's elastic energy C·P²/2 with respect to crack length is b·G·(Cm−C)/(C+Cm), where b·G = 3k·a²·P²/2. -/
theorem specimen_energy_change_with_crack_length (a k Cm Dt : ℝ) (ha : 0 < a) (hk : 0 < k) (hCm : 0 < Cm) (hDt : 0 < Dt) :
    deriv (fun a ↦ k * a ^ 3 * Dt ^ 2 / (2 * (k * a ^ 3 + Cm) ^ 2)) a = 3 * k * a ^ 2 * Dt ^ 2 / (2 * (k * a ^ 3 + Cm) ^ 2) * (Cm - k * a ^ 3) / (k * a ^ 3 + Cm) := by
  have hder : HasDerivAt (fun a ↦ k * a ^ 3 * Dt ^ 2 / (2 * (k * a ^ 3 + Cm) ^ 2)) _ a :=
    ((((hasDerivAt_id' _).fun_pow 3).const_mul k).mul_const (Dt ^ 2)).fun_div ((((((hasDerivAt_id' _).fun_pow 3).const_mul k).add_const Cm).fun_pow 2).const_mul 2) (by positivity)
  rw [hder.deriv]
  field_simp
  ring

/-- The derivative of the critical drive displacement (C+Cm)·g/a with respect to crack length is the critical force g/a times (2C−Cm)/a. -/
theorem slope_of_critical_drive_displacement (a k Cm g : ℝ) (ha : 0 < a) (hk : 0 < k) (hCm : 0 < Cm) (hg : 0 < g) :
    deriv (fun a ↦ (k * a ^ 3 + Cm) * g / a) a = g / a * (2 * k * a ^ 3 - Cm) / a := by
  have hder : HasDerivAt (fun a ↦ (k * a ^ 3 + Cm) * g / a) _ a :=
    (((((hasDerivAt_id' _).fun_pow 3).const_mul k).add_const Cm).mul_const g).fun_div (hasDerivAt_id' _) (by positivity)
  rw [hder.deriv]
  ring

/-- The derivative of the specimen's critical opening C·g/a divided by the derivative of the critical force g/a, both with respect to crack length, equals −2C. -/
theorem critical_opening_change_per_force_change (a k g : ℝ) (ha : 0 < a) (hk : 0 < k) (hg : 0 < g) (hne : deriv (fun a ↦ g / a) a ≠ 0) :
    deriv (fun a ↦ k * a ^ 3 * g / a) a / deriv (fun a ↦ g / a) a = (-2) * k * a ^ 3 := by
  have hder1 : HasDerivAt (fun a ↦ k * a ^ 3 * g / a) _ a :=
    ((((hasDerivAt_id' _).fun_pow 3).const_mul k).mul_const g).fun_div (hasDerivAt_id' _) (by positivity)
  have hder2 : HasDerivAt (fun a ↦ g / a) _ a :=
    (hasDerivAt_const _ g).fun_div (hasDerivAt_id' _) (by positivity)
  rw [hder1.deriv, hder2.deriv]
  grind

/-- The scaled critical drive displacement f(x) differs from its value 1 at the threshold length by (x−1)²(x+2)/(3x). -/
theorem critical_displacement_excess_over_threshold_value (x : ℝ) (hx : 0 < x) :
    (x ^ 3 + 2) / (3 * x) - 1 = (x - 1) ^ 2 * (x + 2) / (3 * x) := by
  field_simp
  ring

/-- With the drive held at the critical value for the threshold length, δ = 1, the scaled total energy ψ(x) differs from ψ(1) = 2 by (x−1)³(x+1)/(x³+2). -/
theorem borderline_energy_difference_has_cubic_factor (x : ℝ) (hx : 0 < x) :
    3 / (x ^ 3 + 2) + x - 2 = (x - 1) ^ 3 * (x + 1) / (x ^ 3 + 2) := by
  field_simp
  ring

/-- The difference f(x) − f(y) between the scaled critical drive displacements at the scaled crack lengths x and y factors as (x−y)(xy(x+y)−2)/(3xy). -/
theorem critical_displacement_difference_factorization (x y : ℝ) (hx : 0 < x) (hy : 0 < y) :
    (x ^ 3 + 2) / (3 * x) - (y ^ 3 + 2) / (3 * y) = (x - y) * (y * x * (x + y) - 2) / (3 * y * x) := by
  field_simp
  ring

/-- With the drive held at the critical value for the initial crack, δ = f(y), the change ψ(x) − ψ(y) in scaled total energy equals (x−y)²·q/(3y²(x³+2)), where q = 3y²x² − 2(1−y³)x − y(4−y³). -/
theorem energy_difference_from_critical_state_factorization (x y : ℝ) (hx : 0 < x) (hy : 0 < y) :
    (y ^ 3 + 2) ^ 2 / (3 * y ^ 2) * (1 / (x ^ 3 + 2) - 1 / (y ^ 3 + 2)) + x - y = (x - y) ^ 2 * (3 * y ^ 2 * x ^ 2 - 2 * (1 - y ^ 3) * x - y * (4 - y ^ 3)) / (3 * y ^ 2 * (x ^ 3 + 2)) := by
  field_simp
  ring

end StabilityOfADoubleCantileverCrack
